import Mathlib

/-!
# F/C ratio of a fluorocarbon film defluorinated by ions

A fluorocarbon film in a plasma holds n carbon atoms per area, with F/C ratio xx. Carbon enters at the constant flux gc, bringing xin fluorine atoms per carbon, and leaves at the flux rr. Ions strip each fluorine atom at the rate kk (cross-section times ion flux); stripping removes no carbon. There are no other sources or sinks. The turnover time is ta = n/gc, and the defluorination number is Dd = kk·ta.

In a well-mixed film, departing carbon takes fluorine at the film's ratio, and the steady ratio is xin/(1 + Dd). Here t is time, and w is the initial excess over this steady ratio.

Any steady film whose exit ratio is s times its mean ratio has mean ratio xin/(s + Dd). In an unmixed film, where carbon leaves in order of arrival, s = Dd/(exp(Dd) − 1).
-/

open Real

namespace FCRatioOfAFluorocarbon

/-- Let the fluorine and carbon contents start at xx·n and n and change linearly at their balance rates, xin·gc − xx·rr − kk·xx·n and gc − rr. At t = 0 their ratio changes at the rate gc·(xin − xx)/n − kk·xx, which does not contain the removal flux rr. -/
theorem rate_of_change_of_fc_ratio (gc n kk xin xx rr : ℝ) (hgc : 0 < gc) (hn : 0 < n) (hkk : 0 < kk) (hxin : 0 < xin)
    (hxx : 0 < xx) (hrr : 0 < rr) (hne : n + (gc - rr) * 0 ≠ 0) :
    deriv (fun t ↦ (xx * n + (xin * gc - xx * rr - kk * xx * n) * t) / (n + (gc - rr) * t)) 0 = gc * (xin - xx) / n - kk * xx := by
  have hder : HasDerivAt (fun t ↦ (xx * n + (xin * gc - xx * rr - kk * xx * n) * t) / (n + (gc - rr) * t)) _ 0 :=
    (((hasDerivAt_id' _).const_mul (xin * gc - xx * rr - kk * xx * n)).const_add (xx * n)).fun_div (((hasDerivAt_id' _).const_mul (gc - rr)).const_add n) (by positivity)
  rw [hder.deriv]
  field_simp
  ring

/-- The logarithmic sensitivity of the steady ratio xin/(1 + Dd) to the defluorination number, that is, Dd times the derivative of its logarithm with respect to Dd, equals −Dd/(1 + Dd). -/
theorem log_sensitivity_of_steady_ratio_to_defluorination_number (xin Dd : ℝ) (hxin : 0 < xin) (hDd : 0 < Dd) :
    Dd * deriv (fun Dd ↦ log (xin / (1 + Dd))) Dd = (-Dd) / (1 + Dd) := by
  have hder : HasDerivAt (fun Dd ↦ log (xin / (1 + Dd))) _ Dd :=
    ((hasDerivAt_const _ xin).fun_div ((hasDerivAt_id' _).const_add 1) (by positivity)).log (by positivity)
  rw [hder.deriv]
  field_simp
  ring

/-- For t > 0, the ratio x(t) made of the steady value xin/(1 + kk·ta) and a positive excess w decaying exponentially with time constant ta/(1 + kk·ta) satisfies dx/dt = xin/ta − (1/ta + kk)·x, the equation of a well-mixed film at constant carbon content. -/
theorem exponential_relaxation_satisfies_ratio_equation (t kk ta xin w : ℝ) (ht : 0 < t) (hkk : 0 < kk) (hta : 0 < ta) (hxin : 0 < xin)
    (hw : 0 < w) :
    deriv (fun t ↦ xin / (1 + kk * ta) + w * exp ((-t) * (1 + kk * ta) / ta)) t = xin / ta - (1 / ta + kk) * (xin / (1 + kk * ta) + w * exp ((-t) * (1 + kk * ta) / ta)) := by
  have hder : HasDerivAt (fun t ↦ xin / (1 + kk * ta) + w * exp ((-t) * (1 + kk * ta) / ta)) _ t :=
    ((((hasDerivAt_id' _).fun_neg.mul_const (1 + kk * ta)).div_const ta).exp.const_mul w).const_add (xin / (1 + kk * ta))
  rw [hder.deriv]
  field_simp
  ring

/-- With the unmixed film's value s = Dd/(exp(Dd) − 1), the expression 1/(s + Dd) for the mean F/C ratio relative to the feed ratio equals (1 − exp(−Dd))/Dd. -/
theorem unmixed_mean_ratio_from_fluorine_balance (Dd : ℝ) (hDd : 0 < Dd) (hne : Dd / (exp Dd - 1) + Dd ≠ 0) (hne1 : exp Dd - 1 ≠ 0) :
    1 / (Dd / (exp Dd - 1) + Dd) = (1 - exp (-Dd)) / Dd := by
  simp only [Real.exp_add, Real.exp_sub, Real.exp_neg]
  field_simp
  ring

end FCRatioOfAFluorocarbon
